import Mathlib

/-!
# Channel charge and gate–drain capacitance of a long-channel MOS transistor

Consider an intrinsic long-channel n-type MOS transistor in strong inversion, with the gradual-channel approximation, drift at constant mobility, fixed depletion charge and a quasi-static charge profile. The gate overdrive is a = V_GS − V_T at the source and b = a − V_DS at the drain, V_T being the threshold voltage. Below saturation both are positive. Let C₀ = W·L·C_ox be the total oxide capacitance (width W, length L, capacitance per area C_ox).

Weighting the channel charge at distance x from the source by x/L gives the drain charge Q_D = −C₀·(2/15)(2a³ + 4a²b + 6ab² + 3b³)/(a + b)². Exchanging a and b gives the source charge Q_S. By neutrality the gate charge is Q_G = −(Q_D + Q_S) + const, and the gate–drain capacitance is C_gd = −∂Q_G/∂V_DS = ∂Q_G/∂b at fixed a. The theorems express charges and capacitance divided by C₀.
-/

open Real

namespace ChannelChargeAndGateDrainCapacitance

/-- For positive overdrives a and b, the expressions for −Q_D/C₀ and −Q_S/C₀ add up to (2/3)(a² + ab + b²)/(a + b), the magnitude of the total channel charge divided by C₀. -/
theorem drain_and_source_charges_sum_to_channel_charge (a b : ℝ) (ha : 0 < a) (hb : 0 < b) :
    2 / 15 * (2 * a ^ 3 + 4 * a ^ 2 * b + 6 * a * b ^ 2 + 3 * b ^ 3 + (2 * b ^ 3 + 4 * b ^ 2 * a + 6 * b * a ^ 2 + 3 * a ^ 3)) / (a + b) ^ 2 = 2 / 3 * (a ^ 2 + a * b + b ^ 2) / (a + b) := by
  field_simp
  ring

/-- For positive a and b, the derivative of (2/3)(a² + ab + b²)/(a + b), which is Q_G/C₀ up to a constant, with respect to the drain-end overdrive b at fixed a is (2/3)·b(2a + b)/(a + b)². This is C_gd/C₀ below saturation. -/
theorem gate_drain_capacitance_below_saturation (a b : ℝ) (ha : 0 < a) (hb : 0 < b) :
    deriv (fun b ↦ 2 / 3 * (a ^ 2 + a * b + b ^ 2) / (a + b)) b = 2 / 3 * b * (2 * a + b) / (a + b) ^ 2 := by
  have hder : HasDerivAt (fun b ↦ 2 / 3 * (a ^ 2 + a * b + b ^ 2) / (a + b)) _ b :=
    (((((hasDerivAt_id' _).const_mul a).const_add (a ^ 2)).fun_add ((hasDerivAt_id' _).fun_pow 2)).const_mul (2 / 3)).fun_div ((hasDerivAt_id' _).const_add a) (by positivity)
  rw [hder.deriv]
  ring

end ChannelChargeAndGateDrainCapacitance
